import Mathlib

/-!
# Capture of dissolved iron by oxide precipitates during cooling

Iron dissolved in a silicon wafer is captured by spherical oxide precipitates while the wafer cools. The inverse thermal energy x = 1/(k_B T) rises at the constant rate bb in time. The capture rate is kz·exp(−em·x), with constant prefactor kz and migration energy em per atom. Its ratio to em·bb is a dimensionless measure of the progress of cooling.

Around a single precipitate of radius rr, the iron concentration at distance y from the centre is taken to have the steady form ci − (ci − ce)·rr/y. Here ci is the concentration far away, ce the equilibrium concentration at the precipitate surface, and dd the diffusion coefficient of iron.
-/

open Real

namespace CaptureOfDissolvedIronByOxide

/-- During the ramp, the time derivative of the ratio of the capture rate to em·bb equals minus the capture rate. -/
theorem rate_ratio_time_derivative_eq_neg_capture_rate (x em kz bb : ℝ) (hx : 0 < x) (hem : 0 < em) (hkz : 0 < kz) (hbb : 0 < bb) :
    deriv (fun x ↦ kz / (em * bb) * exp ((-em) * x)) x * bb = (-kz) * exp ((-em) * x) := by
  have hder : HasDerivAt (fun x ↦ kz / (em * bb) * exp ((-em) * x)) _ x :=
    ((hasDerivAt_id' _).const_mul (-em)).exp.const_mul (kz / (em * bb))
  rw [hder.deriv]
  field_simp

/-- For the steady concentration profile around a precipitate, the inward diffusive flow of iron through a concentric sphere of radius y is 4π·rr·dd·(ci − ce), whatever the value of y. -/
theorem inward_iron_flow_independent_of_distance (y ci ce rr dd : ℝ) (hy : 0 < y) (hci : 0 < ci) (hce : 0 < ce) (hrr : 0 < rr)
    (hdd : 0 < dd) :
    4 * π * y ^ 2 * dd * deriv (fun y ↦ ci - (ci - ce) * rr / y) y = 4 * π * rr * dd * (ci - ce) := by
  have hder : HasDerivAt (fun y ↦ ci - (ci - ce) * rr / y) _ y :=
    ((hasDerivAt_const _ ((ci - ce) * rr)).fun_div (hasDerivAt_id' _) (by positivity)).const_sub ci
  rw [hder.deriv]
  field_simp
  ring

end CaptureOfDissolvedIronByOxide
